import Mathlib

/-!
# Dissipation and effective charge in the electromigration of Cu in Pb

Dilute interstitial Cu atoms migrate in a fixed, isothermal Pb lattice, with fluxes linear in the forces and reciprocal cross terms. Each symbol stands for a positive value.

Ji and Je are the Cu and electron fluxes, gm and ge the gradients of the neutral atom's chemical potential and the electrons' electrochemical potential, z the ion's charge number, q the elementary charge. X is the chemical force on a neutral atom, Ef the field, g the effective charge in units of charge, La the atom flux per chemical force at zero field, sg the conductivity at zero chemical force.

At uniform total Cu concentration cs, a labelled band's centroid shifts by l and its variance grows by w in time ts, under field es and current density js. Q is kT, Ds the diffusivity, gs the effective charge, rs the ratio gs²·cs·Ds/(Q·js/es). ul, uw and ue are the standard errors of l, w and es.
-/

open Real

namespace DissipationAndEffectiveChargeInThe

/-- The dissipation by ions, with electrochemical potential gradient gm − z·ge, and electrons equals the atom flux times the chemical force −gm plus the charge current density times the field ge/q. -/
theorem dissipation_in_neutral_atom_and_charge_form (Ji Je gm ge z q : ℝ) (hJi : 0 < Ji) (hJe : 0 < Je) (hgm : 0 < gm) (hge : 0 < ge)
    (hz : 0 < z) (hq : 0 < q) :
    (-Ji) * (gm - z * ge) - Je * ge = Ji * (-gm) + q * (z * Ji - Je) * (ge / q) := by
  field_simp
  ring

/-- Atom flux times chemical force plus current density times field equals La·(X + g·Ef)² + (sg − g²·La)·Ef². -/
theorem dissipation_as_sum_of_square_terms (La sg g X Ef : ℝ) (hLa : 0 < La) (hsg : 0 < sg) (hg : 0 < g) (hX : 0 < X) (hEf : 0 < Ef) :
    La * (X + g * Ef) * X + (La * g * X + sg * Ef) * Ef = La * (X + g * Ef) ^ 2 + (sg - g ^ 2 * La) * Ef ^ 2 := by
  ring

/-- When the chemical force is −g·Ef, the current density is (sg − g²·La)·Ef. -/
theorem current_density_at_balancing_chemical_force (La sg g Ef : ℝ) (hLa : 0 < La) (hsg : 0 < sg) (hg : 0 < g) (hEf : 0 < Ef) :
    La * g * ((-g) * Ef) + sg * Ef = (sg - g ^ 2 * La) * Ef := by
  ring

/-- With diffusivity w/(2·ts), effective charge 2·Q·l/(es·w) and conductivity js/es, the ratio rs equals 2·Q·cs·l²/(js·es·ts·w). -/
theorem conductivity_ratio_from_tracer_data (Q l w ts es js cs Ds gs rs : ℝ) (hQ : 0 < Q) (hl : 0 < l) (hw : 0 < w) (hts : 0 < ts)
    (hes : 0 < es) (hjs : 0 < js) (hcs : 0 < cs) (eDs : Ds = w / (2 * ts))
    (egs : gs = 2 * Q * l / (es * w)) (ers : rs = gs ^ 2 * cs * Ds / (Q * js / es)) :
    rs = 2 * Q * cs * l ^ 2 / (js * es * ts * w) := by
  subst ers egs eDs
  field_simp

/-- For the effective charge gs = 2·Q·l/(es·w), the squares of the first-order error contributions from l, es and w add up to gs² times the sum of the squared relative errors of these three quantities. -/
theorem effective_charge_error_propagation (Q l w es ul uw ue gs : ℝ) (hQ : 0 < Q) (hl : 0 < l) (hw : 0 < w) (hes : 0 < es)
    (hul : 0 < ul) (huw : 0 < uw) (hue : 0 < ue) (egs : gs = 2 * Q * l / (es * w)) :
    (deriv (fun l ↦ 2 * Q * l / (es * w)) l * ul) ^ 2 + (deriv (fun es ↦ 2 * Q * l / (es * w)) es * ue) ^ 2 + (deriv (fun w ↦ 2 * Q * l / (es * w)) w * uw) ^ 2 = gs ^ 2 * ((ul / l) ^ 2 + (ue / es) ^ 2 + (uw / w) ^ 2) := by
  subst egs
  have hder1 : HasDerivAt (fun l ↦ 2 * Q * l / (es * w)) _ l :=
    ((hasDerivAt_id' _).const_mul (2 * Q)).div_const (es * w)
  have hder2 : HasDerivAt (fun es ↦ 2 * Q * l / (es * w)) _ es :=
    (hasDerivAt_const _ (2 * Q * l)).fun_div ((hasDerivAt_id' _).mul_const w) (by positivity)
  have hder3 : HasDerivAt (fun w ↦ 2 * Q * l / (es * w)) _ w :=
    (hasDerivAt_const _ (2 * Q * l)).fun_div ((hasDerivAt_id' _).const_mul es) (by positivity)
  rw [hder1.deriv, hder2.deriv, hder3.deriv]
  field_simp
  ring

end DissipationAndEffectiveChargeInThe
